import Mathlib

/-!
# Potential at the pad edge of a fully depleted diode

A thin pad with a straight edge lies at height d above a plane back contact. The back contact is at potential 0 and the pad at −V, with V > 0. The layer between them has uniform donor density N, with every donor uncompensated; the space above is free of charge, and the permittivity ε is the same everywhere. With q the elementary charge, k = qNd²/(2εV).

Position x + iy, with y the height above the back contact, is given by Maxwell's map x + iy = (d/π)(1 + w + e^w), where w = u + iv. The pad edge is at u = 0, v = π. The theorems take u = 0, hence exp 0, so (v + exp 0 · sin v)/π is the height y/d. In units of V, the potential in the layer is −(1 + k)v/π + k(2y/d − (y/d)²).
-/

open Real

namespace PotentialAtThePadEdgeOf

/-- At the pad edge, the expression for the potential in units of V equals −1, the value prescribed on the pad. -/
theorem potential_at_pad_edge_eq_neg_one (k : ℝ) (hk : 0 < k) :
    (-(1 + k)) * π / π + k * (2 * (π + exp 0 * sin π) / π - ((π + exp 0 * sin π) / π) ^ 2) = -1 := by
  norm_num

/-- Along u = 0, the negative derivative of the potential (in units of V) with respect to v equals (1 + k)/π at the pad edge. -/
theorem neg_deriv_potential_at_pad_edge (k : ℝ) (hk : 0 < k) :
    -deriv (fun v ↦ (-(1 + k)) * v / π + k * (2 * (v + exp 0 * sin v) / π - ((v + exp 0 * sin v) / π) ^ 2)) π = (1 + k) / π := by
  have hder : HasDerivAt (fun v ↦ (-(1 + k)) * v / π + k * (2 * (v + exp 0 * sin v) / π - ((v + exp 0 * sin v) / π) ^ 2)) _ π :=
    (((hasDerivAt_id' _).const_mul (-(1 + k))).div_const π).fun_add ((((((hasDerivAt_id' _).fun_add ((hasDerivAt_id' _).sin.const_mul (exp 0))).const_mul 2).div_const π).fun_sub ((((hasDerivAt_id' _).fun_add ((hasDerivAt_id' _).sin.const_mul (exp 0))).div_const π).fun_pow 2)).const_mul k)
  rw [hder.deriv]
  simp
  ring

end PotentialAtThePadEdgeOf
